import Mathlib

/-!
# Grain-size window of the polar orthorhombic phase

A grain can be monoclinic (m), polar orthorhombic (o) or tetragonal (t), with size-independent bulk free energies per volume gM < gO < gT and surface free energies per area sM > sO > sT. All phases have the same volume and shape; the one with the lowest free energy is favoured. Write aa = gO−gM, bb = gT−gO, pp = sM−sO and qq = sO−sT. A sphere of diameter d has free energy per volume g+6s/d, with its phase's g and s. So o is favoured for d₁ < d < d₂, where d₁ = 6·qq/bb and d₂ = 6·pp/aa. Phases t and m have equal free energy at d* = 6(pp+qq)/(aa+bb). For a cylindrical grain spanning a film, with equal surface energy on all faces, Dc is the diameter and hc the height (the film thickness).
-/

open Real

namespace GrainSizeWindowOfThePolar

/-- For gT ≠ gM, the difference (sM − sO)(gT − gO) − (sO − sT)(gO − gM) between the two sides of the cross-multiplied window condition d₁ < d₂ equals (gT − gM)(s̄ − sO). Here s̄ = ((gT − gO)·sM + (gO − gM)·sT)/(gT − gM) is the threshold surface energy. -/
theorem window_criterion_in_terms_of_surface_energy_threshold (gM gO gT sM sO sT : ℝ) (hne : gT - gM ≠ 0) :
    (sM - sO) * (gT - gO) - (sO - sT) * (gO - gM) = (gT - gM) * (((gT - gO) * sM + (gO - gM) * sT) / (gT - gM) - sO) := by
  field_simp
  ring

/-- For positive aa, bb, pp and qq, the t–m crossing diameter d* is the weighted mean (bb·d₁ + aa·d₂)/(aa + bb) of the two limits d₁ and d₂. -/
theorem tetragonal_monoclinic_crossing_is_weighted_mean_of_limits (aa bb pp qq : ℝ) (haa : 0 < aa) (hbb : 0 < bb) (hpp : 0 < pp) (hqq : 0 < qq) :
    6 * (pp + qq) / (aa + bb) = (bb * (6 * qq / bb) + aa * (6 * pp / aa)) / (aa + bb) := by
  field_simp
  ring

/-- For positive aa, bb, pp and qq, the free energy per volume of t minus that of o at the diameter d*, which is bb − qq(aa + bb)/(pp + qq), equals (pp·bb − qq·aa)/(pp + qq). -/
theorem orthorhombic_lead_at_tetragonal_monoclinic_crossing (aa bb pp qq : ℝ) (haa : 0 < aa) (hbb : 0 < bb) (hpp : 0 < pp) (hqq : 0 < qq) :
    bb - qq * (aa + bb) / (pp + qq) = (pp * bb - qq * aa) / (pp + qq) := by
  field_simp
  ring

/-- For a cylinder of positive diameter Dc and height hc, the equivalent sphere diameter, six times the volume divided by the total surface area including both end faces, equals 3·Dc·hc/(2·hc + Dc). -/
theorem equivalent_sphere_diameter_of_cylindrical_grain (Dc hc : ℝ) (hDc : 0 < Dc) (hhc : 0 < hc) :
    6 * (π * Dc ^ 2 * hc / 4) / (π * Dc * hc + π * Dc ^ 2 / 2) = 3 * Dc * hc / (2 * hc + Dc) := by
  field_simp
  ring

end GrainSizeWindowOfThePolar
